import Mathlib

/-!
# Recombination through a two-state defect in a silicon p–n junction

Electrons and holes recombine through a defect with two charge states in the emitter-base space-charge region of a silicon transistor. Carriers are nondegenerate. The electron and hole densities are sn and sp; sn1 and sp1 are their values for a Fermi level at the effective defect level. The capture lifetimes of electrons and holes are tn and tp, each the inverse of capture coefficient times defect density. The fraction of defects that hold the electron in the steady state is f0, with denominator D = tp·(sn + sn1) + tn·(sp + sp1).

With emission from the defect neglected and flat quasi-Fermi levels, this fraction is fo = 1/(1 + exp(−2y)). Here y is the electrostatic potential in units of kT/q, measured from the plane where tp·sn = tn·sp.
-/

open Real

namespace RecombinationThroughATwoStateDefect

/-- At the occupancy f0, the net rate of electron capture per volume (capture minus emission) is (sn·sp − sn1·sp1)/D. -/
theorem net_electron_capture_rate_at_steady_state_occupancy (sn sp sn1 sp1 tn tp D f0 : ℝ) (hsn : 0 < sn) (hsp : 0 < sp) (hsn1 : 0 < sn1)
    (hsp1 : 0 < sp1) (htn : 0 < tn) (htp : 0 < tp)
    (eD : D = tp * (sn + sn1) + tn * (sp + sp1)) (ef0 : f0 = (tp * sn + tn * sp1) / D) :
    (sn * (1 - f0) - sn1 * f0) / tn = (sn * sp - sn1 * sp1) / D := by
  subst ef0 eD
  field_simp
  ring

/-- At the occupancy f0, the net rate of hole capture per volume (capture minus emission) is (sn·sp − sn1·sp1)/D, the same expression as for electrons. -/
theorem net_hole_capture_rate_at_steady_state_occupancy (sn sp sn1 sp1 tn tp D f0 : ℝ) (hsn : 0 < sn) (hsp : 0 < sp) (hsn1 : 0 < sn1)
    (hsp1 : 0 < sp1) (htn : 0 < tn) (htp : 0 < tp)
    (eD : D = tp * (sn + sn1) + tn * (sp + sp1)) (ef0 : f0 = (tp * sn + tn * sp1) / D) :
    (sp * f0 - sp1 * (1 - f0)) / tp = (sn * sp - sn1 * sp1) / D := by
  subst ef0 eD
  field_simp
  ring

/-- With emission neglected, the derivative of the defect occupancy with respect to the reduced potential y is 2·fo·(1 − fo). -/
theorem deriv_occupancy_wrt_reduced_potential (y fo : ℝ) (efo : fo = 1 / (1 + exp ((-2) * y))) :
    deriv (fun y ↦ 1 / (1 + exp ((-2) * y))) y = 2 * fo * (1 - fo) := by
  subst efo
  have hder : HasDerivAt (fun y ↦ 1 / (1 + exp ((-2) * y))) _ y :=
    (hasDerivAt_const _ 1).fun_div (((hasDerivAt_id' _).const_mul (-2)).exp.const_add 1) (by positivity)
  rw [hder.deriv]
  field_simp
  ring

end RecombinationThroughATwoStateDefect
